import Mathlib

/-!
# Renner and spin–orbit coupling in the bending levels of a linear ²Π molecule

A linear triatomic in a ²Π state has bending wavenumber ws, Renner coupling gs = ε·ws (Renner parameter ε) and spin–orbit constant Aso; av = Aso·Σ for spin projection Σ = ±½. Ns = v+1 for bending quantum number v, and Ks is the axial angular momentum without spin. Second-order perturbation theory, taken as given, shifts the state with orbital projection Λ = +1 by

δ₊ = −(gs²/32)·[(Ns+Ks)(Ns+Ks+2)/(ws−av) − (Ns−Ks)(Ns−Ks−2)/(ws+av)].

The shift δ₋ for Λ = −1 follows by negating Ks and av. Eu is the energy of a unique level (Ns = Ks, without a Λ = −1 partner). Ds and Ss are the magnitudes of the splittings of the v=0 doublet and the v=1, Ks=0 pair; they are uncorrelated, each with variance 2σ². Energies are wavenumbers. All variables except Eu are assumed positive.
-/

open Real

namespace RennerAndSpinOrbitCouplingIn

/-- At av = 0, the second-order shift δ₊ of the Λ = +1 state reduces to −gs²·Ns(1 + Ks)/(8ws). -/
theorem lambda_plus_shift_without_spin_orbit (ws gs Ns Ks : ℝ) (hws : 0 < ws) (hgs : 0 < gs) (hNs : 0 < Ns) (hKs : 0 < Ks)
    (hne : ws - 0 ≠ 0) (hne1 : ws + 0 ≠ 0) :
    (-gs ^ 2) / 32 * ((Ns + Ks) * (Ns + Ks + 2) / (ws - 0) - (Ns - Ks) * (Ns - Ks - 2) / (ws + 0)) = (-gs ^ 2) * Ns * (1 + Ks) / (8 * ws) := by
  ring

/-- At av = 0, the second-order shift δ₋ of the Λ = −1 state reduces to −gs²·Ns(1 − Ks)/(8ws). -/
theorem lambda_minus_shift_without_spin_orbit (ws gs Ns Ks : ℝ) (hws : 0 < ws) (hgs : 0 < gs) (hNs : 0 < Ns) (hKs : 0 < Ks)
    (hne : ws + 0 ≠ 0) (hne1 : ws - 0 ≠ 0) :
    (-gs ^ 2) / 32 * ((Ns - Ks) * (Ns - Ks + 2) / (ws + 0) - (Ns + Ks) * (Ns + Ks - 2) / (ws - 0)) = (-gs ^ 2) * Ns * (1 - Ks) / (8 * ws) := by
  ring

/-- For ws ≠ av, the energy Eu = ws·Ks + av + δ₊ of a unique level (Ns = Ks) equals ws·Ks + av − gs²·Ks(Ks + 1)/(8(ws − av)). -/
theorem unique_level_second_order_energy (ws av gs Ks Eu : ℝ) (hws : 0 < ws) (hav : 0 < av) (hgs : 0 < gs) (hKs : 0 < Ks)
    (hne : ws - av ≠ 0) (hne1 : 8 * (ws - av) ≠ 0)
    (eEu : Eu = ws * Ks + av + (-gs ^ 2) / 32 * ((Ks + Ks) * (Ks + Ks + 2) / (ws - av) - (Ks - Ks) * (Ks - Ks - 2) / (ws + av))) :
    Eu = ws * Ks + av - gs ^ 2 * Ks * (Ks + 1) / (8 * (ws - av)) := by
  subst eEu
  field_simp
  ring

/-- For the ratio of splittings ρ = Ds/Ss, the linearly propagated variance in units of σ², 2(∂ρ/∂Ds)² + 2(∂ρ/∂Ss)², equals 2(1 + ρ²)/Ss². -/
theorem linearised_variance_of_splitting_ratio (Ds Ss : ℝ) (hDs : 0 < Ds) (hSs : 0 < Ss) :
    2 * (deriv (fun Ds ↦ Ds / Ss) Ds) ^ 2 + 2 * (deriv (fun Ss ↦ Ds / Ss) Ss) ^ 2 = 2 * (1 + (Ds / Ss) ^ 2) / Ss ^ 2 := by
  have hder1 : HasDerivAt (fun Ds ↦ Ds / Ss) _ Ds :=
    (hasDerivAt_id' _).div_const Ss
  have hder2 : HasDerivAt (fun Ss ↦ Ds / Ss) _ Ss :=
    (hasDerivAt_const _ Ds).fun_div (hasDerivAt_id' _) (by positivity)
  rw [hder1.deriv, hder2.deriv]
  ring

end RennerAndSpinOrbitCouplingIn
